import Mathlib

/-!
# Algebra of the Shortley–Pasternack strength of magnetic-dipole fine-structure lines

Magnetic-dipole lines join fine-structure levels of one term of a free atom in pure LS coupling, with no nuclear spin and magnetic moment −μ_B(𝐋+2𝐒), where ħ=1. A line strength is the squared matrix element of 𝐋+2𝐒, summed over components and both levels' sublevels.

L, S and J are the orbital, spin and total angular-momentum quantum numbers, treated as positive reals. XX=J(J+1), uu=L(L+1), vv=S(S+1) and KJ=(XX−uu−vv)/2 are the eigenvalues of 𝐉², 𝐋², 𝐒² and 𝐋·𝐒. SP is defined as the Shortley–Pasternack expression [J²−(L−S)²][(L+S+1)²−J²]/(4J) for the strength between levels J and J−1. SPup is this expression with J+1 replacing J, and SPtrip is SP at L=S=1. Wsum is the closure sum (2J+1)·vv of squared spin matrix elements from level J, minus the part within that level, (2J+1)(XX+vv−uu)²/(4·XX).
-/

open Real

namespace AlgebraOfTheShortleyPasternackStrength

/-- The Shortley–Pasternack strengths from level J to levels J−1 and J+1 add up to (2J+1)[vv − (XX+vv−uu)²/(4·XX)], the closure sum minus the part within level J. -/
theorem adjacent_strengths_satisfy_closure_sum_rule (L S J SP SPup XX uu vv Wsum : ℝ) (hL : 0 < L) (hS : 0 < S) (hJ : 0 < J)
    (eSP : SP = (J ^ 2 - (L - S) ^ 2) * ((L + S + 1) ^ 2 - J ^ 2) / (4 * J))
    (eSPup : SPup = ((J + 1) ^ 2 - (L - S) ^ 2) * ((L + S + 1) ^ 2 - (J + 1) ^ 2) / (4 * (J + 1)))
    (eXX : XX = J * (J + 1)) (euu : uu = L * (L + 1)) (evv : vv = S * (S + 1))
    (eWsum : Wsum = (2 * J + 1) * (vv - (XX + vv - uu) ^ 2 / (4 * XX))) :
    SP + SPup = Wsum := by
  subst eWsum evv euu eXX eSPup eSP
  field_simp
  ring

/-- J+1 times the Shortley–Pasternack strength between J and J+1, minus J times that between J and J−1, equals −(2J+1) times the eigenvalue of 𝐋·𝐒 in level J. -/
theorem adjacent_strengths_satisfy_weighted_sum_rule (L S J XX uu vv KJ SP SPup : ℝ) (hL : 0 < L) (hS : 0 < S) (hJ : 0 < J)
    (eXX : XX = J * (J + 1)) (euu : uu = L * (L + 1)) (evv : vv = S * (S + 1))
    (eKJ : KJ = (XX - uu - vv) / 2)
    (eSP : SP = (J ^ 2 - (L - S) ^ 2) * ((L + S + 1) ^ 2 - J ^ 2) / (4 * J))
    (eSPup : SPup = ((J + 1) ^ 2 - (L - S) ^ 2) * ((L + S + 1) ^ 2 - (J + 1) ^ 2) / (4 * (J + 1))) :
    (J + 1) * SPup - J * SP = (-(2 * J + 1)) * KJ := by
  subst eSPup eSP eKJ evv euu eXX
  field_simp
  ring

/-- The expression (J+1)·vv − (XX+vv−uu)²/(4J) + (XX−uu−vv)/2, which the two sum rules give for the strength between J and J−1, equals the Shortley–Pasternack expression. -/
theorem sum_rule_solution_eq_shortley_pasternack (L S J SP XX uu vv : ℝ) (hL : 0 < L) (hS : 0 < S) (hJ : 0 < J)
    (eSP : SP = (J ^ 2 - (L - S) ^ 2) * ((L + S + 1) ^ 2 - J ^ 2) / (4 * J))
    (eXX : XX = J * (J + 1)) (euu : uu = L * (L + 1)) (evv : vv = S * (S + 1)) :
    (J + 1) * vv - (XX + vv - uu) ^ 2 / (4 * J) + (XX - uu - vv) / 2 = SP := by
  subst evv euu eXX eSP
  field_simp
  ring

/-- The combination 4·XX·vv − (XX+vv−uu)² equals 2·XX·(uu+vv) − XX² − (uu−vv)², a form symmetric in the eigenvalues of 𝐋² and 𝐒². -/
theorem closure_term_symmetric_in_orbital_and_spin (L S J XX uu vv : ℝ) (hL : 0 < L) (hS : 0 < S) (hJ : 0 < J) (eXX : XX = J * (J + 1))
    (euu : uu = L * (L + 1)) (evv : vv = S * (S + 1)) :
    4 * XX * vv - (XX + vv - uu) ^ 2 = 2 * XX * (uu + vv) - XX ^ 2 - (uu - vv) ^ 2 := by
  subst evv euu eXX
  ring

/-- 4J times the Shortley–Pasternack strength between J and J−1 equals 2(uu+vv)(XX−J) − XX(XX−2J) − (uu−vv)². -/
theorem four_j_times_strength_in_collected_form (L S J SP XX uu vv : ℝ) (hL : 0 < L) (hS : 0 < S) (hJ : 0 < J)
    (eSP : SP = (J ^ 2 - (L - S) ^ 2) * ((L + S + 1) ^ 2 - J ^ 2) / (4 * J))
    (eXX : XX = J * (J + 1)) (euu : uu = L * (L + 1)) (evv : vv = S * (S + 1)) :
    2 * (uu + vv) * (XX - J) - XX * (XX - 2 * J) - (uu - vv) ^ 2 = 4 * J * SP := by
  subst evv euu eXX eSP
  field_simp
  ring

/-- 4J times the Shortley–Pasternack strength between J and J−1 equals −J⁴ + (2uu+2vv+1)J² − (uu−vv)², a quadratic polynomial in J². -/
theorem four_j_times_strength_quadratic_in_j_squared (L S J SP uu vv : ℝ) (hL : 0 < L) (hS : 0 < S) (hJ : 0 < J)
    (eSP : SP = (J ^ 2 - (L - S) ^ 2) * ((L + S + 1) ^ 2 - J ^ 2) / (4 * J))
    (euu : uu = L * (L + 1)) (evv : vv = S * (S + 1)) :
    (-J ^ 4) + (2 * uu + 2 * vv + 1) * J ^ 2 - (uu - vv) ^ 2 = 4 * J * SP := by
  subst evv euu eSP
  field_simp
  ring

/-- For a ³P term, where L = S = 1, the Shortley–Pasternack strength between J and J−1 reduces to J(9−J²)/4. -/
theorem triplet_p_line_strength (J SPtrip : ℝ) (hJ : 0 < J)
    (eSPtrip : SPtrip = (J ^ 2 - (1 - 1) ^ 2) * ((1 + 1 + 1) ^ 2 - J ^ 2) / (4 * J)) :
    SPtrip = J * (9 - J ^ 2) / 4 := by
  subst eSPtrip
  field_simp
  ring

end AlgebraOfTheShortleyPasternackStrength
